import Mathlib

/-!
# Growth rate and precursor utilisation along a static susceptor

Silicon grows from dilute SiHCl₃ in steady flow through a horizontal channel over a static susceptor. The precursor is consumed only at the susceptor, by an irreversible first-order reaction. The growth rate is proportional to the flow-weighted mean precursor concentration and is taken to fall along the flow as exp(−kx/(UH)).

Here x is the distance from the inlet end of the susceptor, L the susceptor length, H the channel height and U the mean gas speed. The effective coefficient k is the precursor flux into the susceptor divided by the flow-weighted mean concentration. G is the growth rate at the inlet end, g the growth rate at x, and gend the growth rate at the outlet end. The utilisation, the fraction of entering precursor consumed over the susceptor, is 1 − exp(−kL/(UH)). The dimensionless number w stands for kL/(UH).
-/

open Real

namespace GrowthRateAndPrecursorUtilisationAlong

/-- For the exponential growth-rate profile, UH times the derivative of the growth rate with respect to x equals −k times the local growth rate. -/
theorem growth_rate_satisfies_decay_equation (x k U H G g : ℝ) (hx : 0 < x) (hk : 0 < k) (hU : 0 < U) (hH : 0 < H) (hG : 0 < G)
    (eg : g = G * exp ((-k) * x / (U * H))) :
    U * H * deriv (fun x ↦ G * exp ((-k) * x / (U * H))) x = (-k) * g := by
  subst eg
  have hder : HasDerivAt (fun x ↦ G * exp ((-k) * x / (U * H))) _ x :=
    (((hasDerivAt_id' _).const_mul (-k)).div_const (U * H)).exp.const_mul G
  rw [hder.deriv]
  field_simp

/-- The difference between the inlet and outlet growth rates, divided by their sum, equals (1 − exp(−kL/(UH))) / (1 + exp(−kL/(UH))). -/
theorem nonuniformity_from_inlet_and_outlet_growth_rates (k U H L G gend : ℝ) (hk : 0 < k) (hU : 0 < U) (hH : 0 < H) (hL : 0 < L) (hG : 0 < G)
    (egend : gend = G * exp ((-k) * L / (U * H))) :
    (G - gend) / (G + gend) = (1 - exp ((-k) * L / (U * H))) / (1 + exp ((-k) * L / (U * H))) := by
  subst egend
  field_simp

/-- With k, L and H held fixed, the derivative of the utilisation with respect to the mean gas speed U is −(kL/(U²H)) exp(−kL/(UH)). -/
theorem deriv_utilisation_wrt_mean_gas_speed (k U H L : ℝ) (hk : 0 < k) (hU : 0 < U) (hH : 0 < H) (hL : 0 < L) :
    deriv (fun U ↦ 1 - exp ((-k) * L / (U * H))) U = (-(k * L / (U ^ 2 * H))) * exp ((-k) * L / (U * H)) := by
  have hder : HasDerivAt (fun U ↦ 1 - exp ((-k) * L / (U * H))) _ U :=
    ((hasDerivAt_const _ ((-k) * L)).fun_div ((hasDerivAt_id' _).mul_const H) (by positivity)).exp.const_sub 1
  rw [hder.deriv]
  field_simp
  ring

/-- The ratio of the mean growth rate over the susceptor to the inlet growth rate, (1 − exp(−w))/w, has the derivative ((1 + w) exp(−w) − 1)/w² with respect to w. -/
theorem deriv_mean_to_inlet_growth_ratio (w : ℝ) (hw : 0 < w) :
    deriv (fun w ↦ (1 - exp (-w)) / w) w = ((1 + w) * exp (-w) - 1) / w ^ 2 := by
  have hder : HasDerivAt (fun w ↦ (1 - exp (-w)) / w) _ w :=
    ((hasDerivAt_id' _).fun_neg.exp.const_sub 1).fun_div (hasDerivAt_id' _) (by positivity)
  rw [hder.deriv]
  ring

end GrowthRateAndPrecursorUtilisationAlong
